import Mathlib

/-!
# Cyclic etching of SiO₂ with partial sublimation of the fluorosilicate layer

A planar SiO₂ film is etched in cycles. HF and NH₃ first convert oxide into solid (NH₄)₂SiF₆; heating then sublimes the fraction f of the whole salt layer, and the residue stays on the oxide. HF diffusion through the salt limits the conversion. The salt has thickness x, and z is the depth below its outer surface. The HF diffusivity dd is constant, and the dissolved HF concentration falls linearly from cc at the outer surface to zero at the oxide.

A modification step that starts with residue thickness r ends with salt thickness √(r² + b), where b is the square of the thickness grown on bare oxide in the same time. Every cycle has the same f and b. In the steady cycle, the squared thickness of salt removed is b·f/(2 − f).
-/

open Real

namespace CyclicEtchingOfSioWithPartial

/-- For the linear concentration profile, Fick's first law gives an HF flux towards the oxide of dd·cc/x. -/
theorem hf_flux_through_salt_layer (x z dd cc : ℝ) (hx : 0 < x) (hz : 0 < z) (hdd : 0 < dd) (hcc : 0 < cc) :
    (-dd) * deriv (fun z ↦ cc * (1 - z / x)) z = dd * cc / x := by
  have hder : HasDerivAt (fun z ↦ cc * (1 - z / x)) _ z :=
    (((hasDerivAt_id' _).div_const x).const_sub 1).const_mul cc
  rw [hder.deriv]
  ring

/-- The salt thickness grown in one modification step is √(r² + b) − r. Its derivative with respect to the residue thickness r is r/√(r² + b) − 1. -/
theorem deriv_salt_growth_wrt_residue (r b : ℝ) (hr : 0 < r) (hb : 0 < b) :
    deriv (fun r ↦ √(r ^ 2 + b) - r) r = r / √(r ^ 2 + b) - 1 := by
  have hder : HasDerivAt (fun r ↦ √(r ^ 2 + b) - r) _ r :=
    ((((hasDerivAt_id' _).fun_pow 2).add_const b).sqrt (by positivity)).fun_sub (hasDerivAt_id' _)
  rw [hder.deriv]
  ring

/-- The squared thickness of salt removed per steady cycle, in units of b, is f/(2 − f). Its derivative with respect to the removed fraction f is 2/(2 − f)². -/
theorem deriv_squared_steady_removal_wrt_fraction (f : ℝ) (hf : 0 < f) (hne : 2 - f ≠ 0) (hne1 : (2 - f) ^ 2 ≠ 0) :
    deriv (fun f ↦ f / (2 - f)) f = 2 / (2 - f) ^ 2 := by
  have hder : HasDerivAt (fun f ↦ f / (2 - f)) _ f :=
    (hasDerivAt_id' _).fun_div ((hasDerivAt_id' _).const_sub 2) hne
  rw [hder.deriv]
  ring

/-- Let ρ be the oxide consumed in a steady cycle divided by that consumed in the first cycle on bare oxide. With ρ² = f/(2 − f), the expression 2ρ²/(1 + ρ²) equals the removed fraction f. -/
theorem removed_fraction_from_oxide_loss_ratio (f : ℝ) (hf : 0 < f) (hne : 1 + f / (2 - f) ≠ 0) (hne1 : 2 - f ≠ 0) :
    2 * (f / (2 - f)) / (1 + f / (2 - f)) = f := by
  field_simp
  ring

end CyclicEtchingOfSioWithPartial
